import Mathlib

/-!
# Minority-carrier injection in a symmetrically doped p–n junction

A one-dimensional p–n homojunction is in steady state under low injection, with no generation or recombination in the depletion region. Minority carriers diffuse through the neutral layers, and their excess density vanishes at the ohmic contacts. For a single layer, L is the diffusion length, W the neutral width and x the distance from the depletion edge.

For the whole junction, both sides have the same doping Na, squared effective intrinsic density np2, minority lifetime and neutral width. Dp and Lp are the diffusion coefficient and diffusion length of holes in the n layer, and w is the neutral width divided by Lp. The ratio of the electron to the hole diffusion coefficient is b, so electrons in the p layer have diffusion coefficient b·Dp and diffusion length √b·Lp. rsym stands for tanh(w/√b)/(√b·tanh w).
-/

open Real

namespace MinorityCarrierInjectionInASymmetrically

/-- The excess minority density, scaled to 1 at the depletion edge, follows the profile sinh((W − x)/L)/sinh(W/L). Its negative slope at that edge is 1/(L·tanh(W/L)). -/
theorem neg_slope_of_excess_density_at_depletion_edge (L W : ℝ) (hL : 0 < L) (hW : 0 < W) :
    -deriv (fun x ↦ sinh ((W - x) / L) / sinh (W / L)) 0 = 1 / (L * tanh (W / L)) := by
  have hder : HasDerivAt (fun x ↦ sinh ((W - x) / L) / sinh (W / L)) _ 0 :=
    (((hasDerivAt_id' _).const_sub W).div_const L).sinh.div_const (sinh (W / L))
  rw [hder.deriv]
  simp only [Real.sinh_eq, Real.cosh_eq, Real.tanh_eq_sinh_div_cosh]
  field_simp
  ring

/-- With equal doping, intrinsic densities, lifetimes and neutral widths on both sides, the expression for the ratio of hole to electron current reduces to tanh(w/√b)/(√b·tanh w). -/
theorem hole_to_electron_current_ratio_of_symmetric_junction (w b Dp Lp Na np2 rsym : ℝ) (hw : 0 < w) (hb : 0 < b) (hDp : 0 < Dp) (hLp : 0 < Lp)
    (hNa : 0 < Na) (hnp2 : 0 < np2) (ersym : rsym = tanh (w / √b) / (√b * tanh w)) :
    Dp * Na * (√b * Lp) * tanh (w * Lp / (√b * Lp)) * np2 / (b * Dp * Na * Lp * tanh (w * Lp / Lp) * np2) = rsym := by
  subst ersym
  field_simp
  rw [Real.sq_sqrt (by positivity)]
  ring

end MinorityCarrierInjectionInASymmetrically
